import Mathlib

/-!
# Weights of the three-point exponential-Gaussian basis-set extrapolation

Electronic energies in three consecutive basis sets, with cardinal numbers n = X−2, X−1, X, are assumed to follow E(n) = E∞ + B·exp(−(n−1)) + C·g(n), where g(n) = exp(−(n−1)²). Eliminating B gives the two-point extrapolation G(n) = FF·(E(n) − q·E(n−1)), with q = 1/e and FF = 1/(1−q). Eliminating C as well gives the three-point estimate (G(X) − rhoX·G(X−1))/(1−rhoX) of the basis-set limit E∞.

Xs is the largest cardinal number X. Ea, Eb, Ec are E(X−2), E(X−1), E(X), and w1X, w2X, w3X are their weights, given by explicit formulas. Further, rX = g(X−1)/g(X−2); rhoX = h(X)/h(X−1), where h(n) = g(n) − q·g(n−1); and kapX = FF·rhoX/(1−rhoX). The theorems take Xs as a positive real number, allow arbitrary energies, and assume that the denominators 1−q, 1−rX/q and 1−rhoX are nonzero.
-/

open Real

namespace WeightsOfTheThreePointExponential

/-- The two-point extrapolation FF·(Ec − q·Eb) equals the energy in the smaller of the two basis sets plus FF times the energy increment to the larger. -/
theorem two_point_extrapolation_increment_form (Eb Ec q FF : ℝ) (hne : 1 - q ≠ 0) (eq : q = exp (-1)) (eFF : FF = 1 / (1 - q)) :
    FF * (Ec - q * Eb) = Eb + FF * (Ec - Eb) := by
  subst eFF eq
  field_simp
  ring

/-- The three-point estimate (G(X) − rhoX·G(X−1))/(1−rhoX) equals the sum of the three energies with the weights w1X, w2X, w3X, which depend on X alone. -/
theorem three_point_estimate_eq_weighted_sum (Xs Ea Eb Ec q FF rX rhoX w1X w2X w3X : ℝ) (hXs : 0 < Xs) (hne : 1 - q ≠ 0)
    (hne1 : 1 - rX / q ≠ 0) (hne2 : 1 - rhoX ≠ 0) (eq : q = exp (-1))
    (eFF : FF = 1 / (1 - q)) (erX : rX = exp (-(2 * Xs - 5)))
    (erhoX : rhoX = rX * (1 - q * rX) / (1 - rX / q))
    (ew1X : w1X = FF * q * rhoX / (1 - rhoX)) (ew2X : w2X = (-FF) * (q + rhoX) / (1 - rhoX))
    (ew3X : w3X = FF / (1 - rhoX)) :
    (FF * (Ec - q * Eb) - rhoX * FF * (Eb - q * Ea)) / (1 - rhoX) = w1X * Ea + w2X * Eb + w3X * Ec := by
  subst ew3X ew2X ew1X erhoX erX eFF eq
  ring

/-- The three extrapolation weights add up to one. -/
theorem weights_sum_to_one (Xs q FF rX rhoX w1X w2X w3X : ℝ) (hXs : 0 < Xs) (hne : 1 - q ≠ 0)
    (hne1 : 1 - rX / q ≠ 0) (hne2 : 1 - rhoX ≠ 0) (eq : q = exp (-1))
    (eFF : FF = 1 / (1 - q)) (erX : rX = exp (-(2 * Xs - 5)))
    (erhoX : rhoX = rX * (1 - q * rX) / (1 - rX / q))
    (ew1X : w1X = FF * q * rhoX / (1 - rhoX)) (ew2X : w2X = (-FF) * (q + rhoX) / (1 - rhoX))
    (ew3X : w3X = FF / (1 - rhoX)) :
    w1X + w2X + w3X = 1 := by
  subst ew3X ew2X ew1X erhoX erX eFF eq
  grind

/-- The weighted sum of the three energies equals the energy in the largest basis set, plus (w3X − 1) times the last increment Ec − Eb, minus w1X times the preceding increment Eb − Ea. -/
theorem three_point_estimate_increment_form (Xs Ea Eb Ec q FF rX rhoX w1X w2X w3X : ℝ) (hXs : 0 < Xs) (hne : 1 - q ≠ 0)
    (hne1 : 1 - rX / q ≠ 0) (hne2 : 1 - rhoX ≠ 0) (eq : q = exp (-1))
    (eFF : FF = 1 / (1 - q)) (erX : rX = exp (-(2 * Xs - 5)))
    (erhoX : rhoX = rX * (1 - q * rX) / (1 - rX / q))
    (ew1X : w1X = FF * q * rhoX / (1 - rhoX)) (ew2X : w2X = (-FF) * (q + rhoX) / (1 - rhoX))
    (ew3X : w3X = FF / (1 - rhoX)) :
    w1X * Ea + w2X * Eb + w3X * Ec = Ec + (w3X - 1) * (Ec - Eb) - w1X * (Eb - Ea) := by
  subst ew3X ew2X ew1X erhoX erX eFF eq
  grind

/-- The weight of the smallest basis set is q times kapX. -/
theorem smallest_basis_weight_in_terms_of_kappa (Xs q FF rX rhoX kapX w1X : ℝ) (hXs : 0 < Xs) (hne : 1 - q ≠ 0) (hne1 : 1 - rX / q ≠ 0)
    (hne2 : 1 - rhoX ≠ 0) (eq : q = exp (-1)) (eFF : FF = 1 / (1 - q))
    (erX : rX = exp (-(2 * Xs - 5))) (erhoX : rhoX = rX * (1 - q * rX) / (1 - rX / q))
    (ekapX : kapX = FF * rhoX / (1 - rhoX)) (ew1X : w1X = FF * q * rhoX / (1 - rhoX)) :
    w1X = q * kapX := by
  subst ew1X ekapX erhoX erX eFF eq
  ring

/-- The weight of the middle basis set is its weight 1 − FF in the two-point extrapolation G(X), minus (1 + q)·kapX. -/
theorem middle_basis_weight_in_terms_of_kappa (Xs q FF rX rhoX kapX w2X : ℝ) (hXs : 0 < Xs) (hne : 1 - q ≠ 0) (hne1 : 1 - rX / q ≠ 0)
    (hne2 : 1 - rhoX ≠ 0) (eq : q = exp (-1)) (eFF : FF = 1 / (1 - q))
    (erX : rX = exp (-(2 * Xs - 5))) (erhoX : rhoX = rX * (1 - q * rX) / (1 - rX / q))
    (ekapX : kapX = FF * rhoX / (1 - rhoX)) (ew2X : w2X = (-FF) * (q + rhoX) / (1 - rhoX)) :
    w2X = 1 - FF - (1 + q) * kapX := by
  subst ew2X ekapX erhoX erX eFF eq
  grind

/-- The weight of the largest basis set is its weight FF in the two-point extrapolation G(X), plus kapX. -/
theorem largest_basis_weight_in_terms_of_kappa (Xs q FF rX rhoX kapX w3X : ℝ) (hXs : 0 < Xs) (hne : 1 - q ≠ 0) (hne1 : 1 - rX / q ≠ 0)
    (hne2 : 1 - rhoX ≠ 0) (eq : q = exp (-1)) (eFF : FF = 1 / (1 - q))
    (erX : rX = exp (-(2 * Xs - 5))) (erhoX : rhoX = rX * (1 - q * rX) / (1 - rX / q))
    (ekapX : kapX = FF * rhoX / (1 - rhoX)) (ew3X : w3X = FF / (1 - rhoX)) :
    w3X = FF + kapX := by
  subst ew3X ekapX erhoX erX eFF eq
  grind

/-- The three-point estimate minus the two-point extrapolation G(X) equals kapX times the difference between the last increment Ec − Eb and q times the preceding increment Eb − Ea. -/
theorem three_point_minus_two_point_estimate (Xs Ea Eb Ec q FF rX rhoX kapX w1X w2X w3X : ℝ) (hXs : 0 < Xs) (hne : 1 - q ≠ 0)
    (hne1 : 1 - rX / q ≠ 0) (hne2 : 1 - rhoX ≠ 0) (eq : q = exp (-1))
    (eFF : FF = 1 / (1 - q)) (erX : rX = exp (-(2 * Xs - 5)))
    (erhoX : rhoX = rX * (1 - q * rX) / (1 - rX / q)) (ekapX : kapX = FF * rhoX / (1 - rhoX))
    (ew1X : w1X = FF * q * rhoX / (1 - rhoX)) (ew2X : w2X = (-FF) * (q + rhoX) / (1 - rhoX))
    (ew3X : w3X = FF / (1 - rhoX)) :
    w1X * Ea + w2X * Eb + w3X * Ec - FF * (Ec - q * Eb) = kapX * (Ec - Eb - q * (Eb - Ea)) := by
  subst ew3X ew2X ew1X ekapX erhoX erX eFF eq
  grind

end WeightsOfTheThreePointExponential
